import Mathlib

/-!
# Electric field and induced charge in a wire–cylinder gap with charged powder

A wire of radius r lies on the axis of an earthed conducting cylinder of inner radius b. The gas between them carries particles whose charge has the same sign as the wire and a uniform density of magnitude q. The field is electrostatic and depends only on the distance s from the axis. The permittivity of the gas is set equal to the vacuum permittivity ep.

Ea is the radial field at the wire surface. Fields and potentials are counted with the sign of the wire's polarity, so that Ea is positive for either polarity. dVs is the voltage between wire and cylinder that the particles add at a given wire field. It is also the shift of the corona-onset voltage if corona starts at a fixed wire field.
-/

open Real

namespace ElectricFieldAndInducedChargeIn

/-- The radial field r·Ea/s + q/(2·ep)·(s − r²/s) satisfies Gauss's law in differential form for the uniform charge density q. -/
theorem gap_field_satisfies_gauss_law (r s q ep Ea : ℝ) (hr : 0 < r) (hs : 0 < s) (hq : 0 < q) (hep : 0 < ep) (hEa : 0 < Ea) :
    deriv (fun s ↦ s * (r * Ea / s + q / (2 * ep) * (s - r ^ 2 / s))) s / s = q / ep := by
  have hder : HasDerivAt (fun s ↦ s * (r * Ea / s + q / (2 * ep) * (s - r ^ 2 / s))) _ s :=
    (hasDerivAt_id' _).fun_mul (((hasDerivAt_const _ (r * Ea)).fun_div (hasDerivAt_id' _) (by positivity)).fun_add (((hasDerivAt_id' _).fun_sub ((hasDerivAt_const _ (r ^ 2)).fun_div (hasDerivAt_id' _) (by positivity))).const_mul (q / (2 * ep))))
  rw [hder.deriv]
  field_simp
  ring

/-- The negative derivative of the gap potential with respect to the distance from the axis, taken at the wire surface, equals the wire field Ea. -/
theorem neg_potential_deriv_at_wire_eq_wire_field (r b q ep Ea : ℝ) (hr : 0 < r) (hb : 0 < b) (hq : 0 < q) (hep : 0 < ep) (hEa : 0 < Ea) :
    -deriv (fun s ↦ r * Ea * log (b / s) + q / (2 * ep) * ((b ^ 2 - s ^ 2) / 2 - r ^ 2 * log (b / s))) r = Ea := by
  have hder : HasDerivAt (fun s ↦ r * Ea * log (b / s) + q / (2 * ep) * ((b ^ 2 - s ^ 2) / 2 - r ^ 2 * log (b / s))) _ r :=
    ((((hasDerivAt_const _ b).fun_div (hasDerivAt_id' _) (by positivity)).log (by positivity)).const_mul (r * Ea)).fun_add ((((((hasDerivAt_id' _).fun_pow 2).const_sub (b ^ 2)).div_const 2).fun_sub ((((hasDerivAt_const _ b).fun_div (hasDerivAt_id' _) (by positivity)).log (by positivity)).const_mul (r ^ 2))).const_mul (q / (2 * ep)))
  rw [hder.deriv]
  field_simp
  ring

/-- The amount by which the particles lower the wire's charge at fixed voltage, divided by the particle charge (both per unit length), equals 1/(2 ln(b/r)) − r²/(b² − r²). -/
theorem particle_charge_share_balanced_on_wire (r b q ep dVs : ℝ) (hr : 0 < r) (hb : 0 < b) (hq : 0 < q) (hep : 0 < ep)
    (hne : log (b / r) * π * q * (b ^ 2 - r ^ 2) ≠ 0) (hne1 : 2 * log (b / r) ≠ 0)
    (hne2 : b ^ 2 - r ^ 2 ≠ 0)
    (edVs : dVs = q / (2 * ep) * ((b ^ 2 - r ^ 2) / 2 - r ^ 2 * log (b / r))) :
    2 * π * ep * dVs / (log (b / r) * π * q * (b ^ 2 - r ^ 2)) = 1 / (2 * log (b / r)) - r ^ 2 / (b ^ 2 - r ^ 2) := by
  subst edVs
  grind

/-- The field at the cylinder minus the field at the wire, multiplied by b, equals (b − r)·(q(b + r)/(2·ep) − Ea). -/
theorem cylinder_wire_field_difference (r b q ep Ea : ℝ) (hr : 0 < r) (hb : 0 < b) (hq : 0 < q) (hep : 0 < ep) (hEa : 0 < Ea) :
    b * (r * Ea / b + q / (2 * ep) * (b - r ^ 2 / b) - Ea) = (b - r) * (q * (b + r) / (2 * ep) - Ea) := by
  field_simp
  ring

end ElectricFieldAndInducedChargeIn
